import Mathlib

/-!
# Point-source heat flow and the central flux of a heated disc on a half-space

A disc of radius a delivers a steady power P to a half-space that obeys Fourier's law with constant conductivity k. The surface is adiabatic outside the disc. The temperature rise is a superposition of point-source fields: a surface source of power dP raises the temperature at distance x by dP/(2πkx). Thus 1/(2πx) is this rise multiplied by k/dP, and 2πx² is the area of the hemisphere of radius x around the source.

The flux through the disc is measured in units of P/(πa²), and ρ is the distance from the axis divided by a. The isothermal disc has the flux profile 1/(2√(1 − ρ²)), and the uniformly heated disc has the profile 1. Their mixture (1 − s)/(2√(1 − ρ²)) + s carries the same power for every real coefficient s. The centre of the disc is ρ = 0.
-/

open Real

namespace PointSourceHeatFlowAndThe

/-- For every radius x > 0, the hemisphere area 2πx² times minus the derivative of 1/(2πx) with respect to x equals 1. That is, the heat flow through the hemisphere, in units of the point source's power, is 1. -/
theorem point_source_heat_flow_through_hemisphere_eq_one (x : ℝ) (hx : 0 < x) :
    (-2) * π * x ^ 2 * deriv (fun x ↦ 1 / (2 * π * x)) x = 1 := by
  have hder : HasDerivAt (fun x ↦ 1 / (2 * π * x)) _ x :=
    (hasDerivAt_const _ 1).fun_div ((hasDerivAt_id' _).const_mul (2 * π)) (by positivity)
  rw [hder.deriv]
  field_simp
  ring

/-- The mixture of the isothermal flux profile with weight 1 − s and the uniform profile with weight s has the value (1 + s)/2 at the centre of the disc. -/
theorem mixed_flux_profile_at_centre (s : ℝ) (hne : 2 * √(1 - 0 ^ 2) ≠ 0) :
    (1 - s) / (2 * √(1 - 0 ^ 2)) + s = (1 + s) / 2 := by
  ring

end PointSourceHeatFlowAndThe
